import Mathlib

/-!
# Space and pitch from a split-cross-bridge resistor: apparent pitch and first-order errors

A split-cross-bridge resistor, patterned from one ohmic film, comprises a cross, a plain bridge, and an equally wide bridge slotted into two equal lines. The cross gives the sheet resistance rq; rb and rs are the plain and split bridges' tap voltages divided by total current, lb and ls their tap separations. Taken as given are the electrical widths W = rq·lb/rb (bridge) and Ws = rq·ls/(2·rs) (one line), the space S = W−2Ws and the pitch P = W−Ws.

In the apparent-pitch theorem, p is the drawn pitch, u and v are the losses per inner and outer edge, and the cross's sheet resistance is 1+z times the bridges'. In the derivative theorems, z instead scales the errors: z·p, z·q and z·w are the relative errors of rq, rb and rs. All parameters are assumed positive.
-/

open Real

namespace SpaceAndPitchFromASplit

/-- The apparent pitch (1+z)(p+u−v) differs from the drawn pitch p by z·p, due to the sheet resistance mismatch, plus (1+z)(u−v), due to unequal inner and outer edge losses. -/
theorem apparent_pitch_minus_drawn_pitch (p z u v : ℝ) (hp : 0 < p) (hz : 0 < z) (hu : 0 < u) (hv : 0 < v) :
    (1 + z) * (p + u - v) - p = z * p + (1 + z) * (u - v) := by
  ring

/-- When rq, rb and rs carry relative errors z·p, z·q and z·w, the derivative of the extracted space with respect to z at z = 0 is S·p − W·q + 2Ws·w. -/
theorem space_first_order_error (p q w rq rb rs lb ls : ℝ) (hp : 0 < p) (hq : 0 < q) (hw : 0 < w) (hrq : 0 < rq)
    (hrb : 0 < rb) (hrs : 0 < rs) (hlb : 0 < lb) (hls : 0 < ls) (hne : rb * (1 + 0 * q) ≠ 0)
    (hne1 : rs * (1 + 0 * w) ≠ 0) :
    deriv (fun z ↦ rq * (1 + z * p) * (lb / (rb * (1 + z * q)) - ls / (rs * (1 + z * w)))) 0 = rq * (lb / rb - ls / rs) * p - rq * lb / rb * q + 2 * (rq * ls / (2 * rs)) * w := by
  have hder : HasDerivAt (fun z ↦ rq * (1 + z * p) * (lb / (rb * (1 + z * q)) - ls / (rs * (1 + z * w)))) _ 0 :=
    ((((hasDerivAt_id' _).mul_const p).const_add 1).const_mul rq).fun_mul (((hasDerivAt_const _ lb).fun_div ((((hasDerivAt_id' _).mul_const q).const_add 1).const_mul rb) (by positivity)).fun_sub ((hasDerivAt_const _ ls).fun_div ((((hasDerivAt_id' _).mul_const w).const_add 1).const_mul rs) (by positivity)))
  rw [hder.deriv]
  field_simp
  ring

/-- When rq, rb and rs carry relative errors z·p, z·q and z·w, the derivative of the extracted pitch with respect to z at z = 0 is P·p − W·q + Ws·w. -/
theorem pitch_first_order_error (p q w rq rb rs lb ls : ℝ) (hp : 0 < p) (hq : 0 < q) (hw : 0 < w) (hrq : 0 < rq)
    (hrb : 0 < rb) (hrs : 0 < rs) (hlb : 0 < lb) (hls : 0 < ls) (hne : rb * (1 + 0 * q) ≠ 0)
    (hne1 : 2 * rs * (1 + 0 * w) ≠ 0) :
    deriv (fun z ↦ rq * (1 + z * p) * (lb / (rb * (1 + z * q)) - ls / (2 * rs * (1 + z * w)))) 0 = rq * (lb / rb - ls / (2 * rs)) * p - rq * lb / rb * q + rq * ls / (2 * rs) * w := by
  have hder : HasDerivAt (fun z ↦ rq * (1 + z * p) * (lb / (rb * (1 + z * q)) - ls / (2 * rs * (1 + z * w)))) _ 0 :=
    ((((hasDerivAt_id' _).mul_const p).const_add 1).const_mul rq).fun_mul (((hasDerivAt_const _ lb).fun_div ((((hasDerivAt_id' _).mul_const q).const_add 1).const_mul rb) (by positivity)).fun_sub ((hasDerivAt_const _ ls).fun_div ((((hasDerivAt_id' _).mul_const w).const_add 1).const_mul (2 * rs)) (by positivity)))
  rw [hder.deriv]
  field_simp
  ring

end SpaceAndPitchFromASplit
